import Mathlib

/-!
# Electric field at the surface of cylindrical and spherical voids in a conductor

An insulating void sits in a current-carrying conductor whose field far from the void is uniform, with magnitude Ef. The void is either a circular cylinder through the full thickness of a wide film or a sphere in an unbounded conductor. Its radius is ra, r is the distance from the cylinder axis or the sphere's centre, and th is the angle from the direction of the far field. The potentials are taken as given: −Ef (r + ra²/r) cos th for the cylinder and −Ef (r + ra³/(2r²)) cos th for the sphere. Etc (cylinder) and Ets (sphere) are the tangential fields at the void surface, each defined as −1/ra times the derivative of the potential with respect to th at r = ra.
-/

open Real

namespace ElectricFieldAtTheSurfaceOf

/-- The potential around the cylindrical void has zero radial derivative at the void surface, so the normal field vanishes there. -/
theorem cylinder_normal_field_zero_at_surface (ra Ef th : ℝ) (hra : 0 < ra) (hEf : 0 < Ef) (hth : 0 < th) :
    deriv (fun r ↦ (-Ef) * (r + ra ^ 2 / r) * cos th) ra = 0 := by
  have hder : HasDerivAt (fun r ↦ (-Ef) * (r + ra ^ 2 / r) * cos th) _ ra :=
    (((hasDerivAt_id' _).fun_add ((hasDerivAt_const _ (ra ^ 2)).fun_div (hasDerivAt_id' _) (by positivity))).const_mul (-Ef)).mul_const (cos th)
  rw [hder.deriv]
  field_simp
  ring

/-- The tangential field at the surface of the cylindrical void is −2 Ef sin th. -/
theorem cylinder_tangential_field_at_surface (ra Ef th Etc : ℝ) (hra : 0 < ra) (hEf : 0 < Ef) (hth : 0 < th)
    (eEtc : Etc = (-deriv (fun th ↦ (-Ef) * (ra + ra ^ 2 / ra) * cos th) th) / ra) :
    Etc = (-2) * Ef * sin th := by
  subst eEtc
  have hder : HasDerivAt (fun th ↦ (-Ef) * (ra + ra ^ 2 / ra) * cos th) _ th :=
    (hasDerivAt_id' _).cos.const_mul ((-Ef) * (ra + ra ^ 2 / ra))
  rw [hder.deriv]
  field_simp
  ring

/-- The potential around the spherical void has zero radial derivative at the void surface, so the normal field vanishes there. -/
theorem sphere_normal_field_zero_at_surface (ra Ef th : ℝ) (hra : 0 < ra) (hEf : 0 < Ef) (hth : 0 < th) :
    deriv (fun r ↦ (-Ef) * (r + ra ^ 3 / (2 * r ^ 2)) * cos th) ra = 0 := by
  have hder : HasDerivAt (fun r ↦ (-Ef) * (r + ra ^ 3 / (2 * r ^ 2)) * cos th) _ ra :=
    (((hasDerivAt_id' _).fun_add ((hasDerivAt_const _ (ra ^ 3)).fun_div (((hasDerivAt_id' _).fun_pow 2).const_mul 2) (by positivity))).const_mul (-Ef)).mul_const (cos th)
  rw [hder.deriv]
  field_simp
  ring

/-- The tangential field at the surface of the spherical void is −(3/2) Ef sin th. -/
theorem sphere_tangential_field_at_surface (ra Ef th Ets : ℝ) (hra : 0 < ra) (hEf : 0 < Ef) (hth : 0 < th)
    (eEts : Ets = (-deriv (fun th ↦ (-Ef) * (ra + ra ^ 3 / (2 * ra ^ 2)) * cos th) th) / ra) :
    Ets = (-3) * Ef * sin th / 2 := by
  subst eEts
  have hder : HasDerivAt (fun th ↦ (-Ef) * (ra + ra ^ 3 / (2 * ra ^ 2)) * cos th) _ th :=
    (hasDerivAt_id' _).cos.const_mul ((-Ef) * (ra + ra ^ 3 / (2 * ra ^ 2)))
  rw [hder.deriv]
  field_simp
  ring

end ElectricFieldAtTheSurfaceOf
